import Mathlib

/-!
# Position variance of a free mass and the spreading limit

A free non-relativistic body of mass "mass" moves along x for a running time Tt; t is time and hb is ħ. Initially it has position variance Va, momentum variance Vb and covariance Kv = ½⟨δx·δp + δp·δx⟩, where δ denotes deviation from the mean. The position variance V(t) = Va + 2·Kv·t/mass + Vb·t²/mass² and the Robertson–Schrödinger inequality Va·Vb − Kv² ≥ hb²/4 are taken as given. The quantity s2 = hb·Tt/(2·mass) is a squared length, the square of the free-mass spreading limit.

A Gaussian packet ψ ∝ exp[−(1 − i·kap)·x²/(4·sg²)] has initial position standard deviation sg and dimensionless quadratic-phase parameter kap. Its moments, also taken as given, are Va = sg², Kv = hb·kap/2 and Vb = hb²·(1 + kap²)/(4·sg²). Vg is its position variance at time t, and th = hb·t/(2·mass·sg²) is a dimensionless time.
-/

open Real

namespace PositionVarianceOfAFreeMass

/-- For zero covariance and momentum variance hb²/(4·Va), the final position variance equals 2·s2 plus the square (√Va − s2/√Va)². -/
theorem uncorrelated_final_variance_completed_square (Tt mass hb Va s2 : ℝ) (hTt : 0 < Tt) (hmass : 0 < mass) (hhb : 0 < hb) (hVa : 0 < Va)
    (es2 : s2 = hb * Tt / (2 * mass)) :
    Va + hb ^ 2 / (4 * Va) * Tt ^ 2 / mass ^ 2 = 2 * s2 + (√Va - s2 / √Va) ^ 2 := by
  subst es2
  field_simp
  rw [Real.sq_sqrt (by positivity)]
  ring

/-- The product of the initial and final position variances equals (Va + Kv·Tt/mass)² plus Tt²/mass² times Va·Vb − Kv². -/
theorem initial_final_variance_product_completed_square (Tt mass Va Vb Kv : ℝ) (hTt : 0 < Tt) (hmass : 0 < mass) (hVa : 0 < Va) (hVb : 0 < Vb) :
    Va * (Va + 2 * Kv * Tt / mass + Vb * Tt ^ 2 / mass ^ 2) = (Va + Kv * Tt / mass) ^ 2 + Tt ^ 2 / mass ^ 2 * (Va * Vb - Kv ^ 2) := by
  ring

/-- The moments Va = s2, Kv = −hb/2 and Vb = hb·mass/Tt give equality in the Robertson–Schrödinger inequality. -/
theorem optimal_moments_saturate_robertson_schrodinger (Tt mass hb s2 : ℝ) (hTt : 0 < Tt) (hmass : 0 < mass) (hhb : 0 < hb)
    (es2 : s2 = hb * Tt / (2 * mass)) :
    s2 * (hb * mass / Tt) - (hb / 2) ^ 2 = hb ^ 2 / 4 := by
  subst es2
  field_simp
  ring

/-- Inserting the moments of the Gaussian packet into V(t) gives the position variance Vg = sg²·[(1 + kap·th)² + th²]. -/
theorem gaussian_variance_in_dimensionless_time (t mass hb sg kap th Vg : ℝ) (ht : 0 < t) (hmass : 0 < mass) (hhb : 0 < hb)
    (hsg : 0 < sg) (eth : th = hb * t / (2 * mass * sg ^ 2))
    (eVg : Vg = sg ^ 2 * ((1 + kap * th) ^ 2 + th ^ 2)) :
    sg ^ 2 + 2 * (hb * kap / 2) * t / mass + hb ^ 2 * (1 + kap ^ 2) / (4 * sg ^ 2) * t ^ 2 / mass ^ 2 = Vg := by
  subst eVg eth
  field_simp
  ring

/-- For the moments Va = s2, Kv = −hb/2 and Vb = hb·mass/Tt, the position variance at time t is (s2/2)·[1 + (2·t/Tt − 1)²], a parabola centred on the middle of the run. -/
theorem optimal_packet_variance_is_parabola_about_mid_run (t Tt mass hb s2 : ℝ) (ht : 0 < t) (hTt : 0 < Tt) (hmass : 0 < mass) (hhb : 0 < hb)
    (es2 : s2 = hb * Tt / (2 * mass)) :
    s2 + 2 * ((-hb) / 2) * t / mass + hb * mass / Tt * t ^ 2 / mass ^ 2 = s2 / 2 * (1 + (2 * t / Tt - 1) ^ 2) := by
  subst es2
  field_simp
  ring

/-- For a Gaussian packet with kap = −sg²/s2, the position variance at time Tt equals s2²/sg². -/
theorem final_variance_of_gaussian_aimed_at_end_of_run (Tt mass hb sg s2 : ℝ) (hTt : 0 < Tt) (hmass : 0 < mass) (hhb : 0 < hb) (hsg : 0 < sg)
    (es2 : s2 = hb * Tt / (2 * mass)) :
    sg ^ 2 * ((1 + (-sg ^ 2) / s2 * (hb * Tt / (2 * mass * sg ^ 2))) ^ 2 + (hb * Tt / (2 * mass * sg ^ 2)) ^ 2) = s2 ^ 2 / sg ^ 2 := by
  subst es2
  field_simp
  ring

end PositionVarianceOfAFreeMass
